import Mathlib

/-!
# Heat flow and shell resistance in a phase-change memory cell

A hemispherical heater contact sends the power P into a crystalline phase-change layer. Heat flows radially by steady conduction, with no source in the layer. r is the distance from the contact's centre, k the constant thermal conductivity and Ts the temperature far away.

For a varying conductivity, s is r divided by the contact radius a, and th is the temperature rise above the distant value in units of a fixed difference ΔT. The conductivity is k₀(1 + th/2), with k₀ its distant value, and the power is 4πak₀ΔT.

A current pulse above the melting threshold leaves an amorphous shell after quenching. d is the pulse current divided by the threshold current, minus 1. The shell resistance, divided by its limit for large currents, is taken as 1 − 1/(1 + d)².
-/

open Real

namespace HeatFlowAndShellResistanceIn

/-- For constant conductivity, the temperature profile Ts + P/(2πkr) carries the heat flow P outward through the hemisphere of radius r. -/
theorem radial_temperature_carries_heater_power (r k P Ts : ℝ) (hr : 0 < r) (hk : 0 < k) (hP : 0 < P) (hTs : 0 < Ts) :
    (-2) * π * r ^ 2 * k * deriv (fun r ↦ Ts + P / (2 * π * k * r)) r = P := by
  have hder : HasDerivAt (fun r ↦ Ts + P / (2 * π * k * r)) _ r :=
    ((hasDerivAt_const _ P).fun_div ((hasDerivAt_id' _).const_mul (2 * π * k)) (by positivity)).const_add Ts
  rw [hder.deriv]
  field_simp
  ring

/-- For a conductivity proportional to 1 + th/2, the scaled temperature profile th = −2 + 2√(1 + 2/s) satisfies the steady heat-flow equation −s²(1 + th/2) dth/ds = 2. -/
theorem heat_flow_with_linear_conductivity (s th : ℝ) (hs : 0 < s) (eth : th = (-2) + 2 * √(1 + 2 / s)) :
    (-s ^ 2) * (1 + th / 2) * deriv (fun s ↦ (-2) + 2 * √(1 + 2 / s)) s = 2 := by
  subst eth
  have hder : HasDerivAt (fun s ↦ (-2) + 2 * √(1 + 2 / s)) _ s :=
    (((((hasDerivAt_const _ 2).fun_div (hasDerivAt_id' _) (by positivity)).const_add 1).sqrt (by positivity)).const_mul 2).const_add (-2)
  rw [hder.deriv]
  field_simp
  ring

/-- Above the melting threshold, the linear estimate 2d minus the scaled shell resistance 1 − 1/(1 + d)² equals d²(3 + 2d)/(1 + d)². -/
theorem linear_estimate_minus_shell_resistance (d : ℝ) (hd : 0 < d) :
    2 * d - (1 - 1 / (1 + d) ^ 2) = d ^ 2 * (3 + 2 * d) / (1 + d) ^ 2 := by
  field_simp
  ring

end HeatFlowAndShellResistanceIn
